import Mathlib

/-!
# The image-force barrier for electron tunnelling from aluminium into SiO₂

An electron tunnels at normal incidence from the Fermi level of aluminium into SiO₂. Measured from that level, its potential energy at distance x > 0 into the oxide is taken to be V(x) = φ − eFx − e²/(16πε₀εᵣx). Here φ is the barrier height without field or image force, e > 0 the elementary charge, F the uniform field in the oxide, ε₀ the vacuum permittivity and εᵣ the oxide's relative optical permittivity. The last term is the image potential energy.

In the theorems, xi = eFx/φ is the dimensionless distance, and yy = √(e³F/(4πε₀εᵣφ²)) is the Schottky lowering of the barrier as a fraction of φ. Both are positive, and a barrier exists for yy < 1. The potential energy in units of φ is then U = V/φ = 1 − xi − yy²/(4·xi).
-/

open Real

namespace TheImageForceBarrierForElectron

/-- The derivative of the scaled potential energy U with respect to xi is −1 + yy²/(4·xi²). -/
theorem deriv_scaled_potential (xi yy : ℝ) (hxi : 0 < xi) (hyy : 0 < yy) :
    deriv (fun xi ↦ 1 - xi - yy ^ 2 / (4 * xi)) xi = (-1) + yy ^ 2 / (4 * xi ^ 2) := by
  have hder : HasDerivAt (fun xi ↦ 1 - xi - yy ^ 2 / (4 * xi)) _ xi :=
    ((hasDerivAt_id' _).const_sub 1).fun_sub ((hasDerivAt_const _ (yy ^ 2)).fun_div ((hasDerivAt_id' _).const_mul 4) (by positivity))
  rw [hder.deriv]
  ring

/-- At xi = yy/2, the scaled potential energy U equals 1 − yy, the Schottky-lowered barrier height in units of φ. -/
theorem scaled_potential_at_half_yy_eq_lowered_height (yy : ℝ) (hyy : 0 < yy) :
    1 - yy / 2 - yy ^ 2 / (4 * (yy / 2)) = 1 - yy := by
  field_simp
  ring

/-- The scaled potential energy U minus the line 1 − yy − (xi − yy/2), the sloping side of a triangular barrier with apex of height 1 − yy at xi = yy/2, equals yy·(xi − yy/2)/(2·xi). -/
theorem scaled_potential_sub_lowered_triangle (xi yy : ℝ) (hxi : 0 < xi) (hyy : 0 < yy) :
    1 - xi - yy ^ 2 / (4 * xi) - (1 - yy - (xi - yy / 2)) = yy * (xi - yy / 2) / (2 * xi) := by
  field_simp
  ring

/-- With the substitution s = √xi − yy/(2√xi), the scaled potential energy U equals 1 − yy − s². -/
theorem scaled_potential_eq_lowered_height_sub_square (xi yy : ℝ) (hxi : 0 < xi) (hyy : 0 < yy) :
    1 - yy - (√xi - yy / (2 * √xi)) ^ 2 = 1 - xi - yy ^ 2 / (4 * xi) := by
  field_simp
  rw [Real.sq_sqrt (by positivity)]
  ring

end TheImageForceBarrierForElectron
